import Mathlib

/-!
# Two calculus steps for vapour saturation in an expanding gas

Moist gas in a load-lock cools as it is pumped out adiabatically, until its water vapour saturates. The driving force for condensation follows from the chemical potentials of vapour and condensate, and the saturation temperature from an equation of the form w e^w = x, which the Lambert function solves.

In the first theorem, t is the absolute temperature, s the molar enthalpy and m the molar entropy of one phase, so that s − t m is its chemical potential. All three are positive, and s and m are held constant in the derivative with respect to t.

In the second theorem, u is a positive real solution w, and u e^u is the corresponding x. The saturation temperature itself belongs to a solution with w ≤ −1.
-/

open Real

namespace TwoCalculusStepsForVapourSaturation

/-- At constant molar enthalpy and entropy, the derivative of the chemical potential divided by temperature, with respect to temperature, is minus the molar enthalpy divided by the temperature squared. -/
theorem deriv_chemical_potential_div_temperature (t s m : ℝ) (ht : 0 < t) (hs : 0 < s) (hm : 0 < m) :
    deriv (fun t ↦ (s - t * m) / t) t = (-s) / t ^ 2 := by
  have hder : HasDerivAt (fun t ↦ (s - t * m) / t) _ t :=
    (((hasDerivAt_id' _).mul_const m).const_sub s).fun_div (hasDerivAt_id' _) (by positivity)
  rw [hder.deriv]
  ring

/-- For positive u at which the derivative of u e^u with respect to u is nonzero, the reciprocal of this derivative equals u / (u e^u (1 + u)). -/
theorem one_div_deriv_mul_exp (u : ℝ) (hu : 0 < u) (hne : deriv (fun u ↦ u * exp u) u ≠ 0) :
    1 / deriv (fun u ↦ u * exp u) u = u / (u * exp u * (1 + u)) := by
  have hder : HasDerivAt (fun u ↦ u * exp u) _ u :=
    (hasDerivAt_id' _).fun_mul (hasDerivAt_id' _).exp
  rw [hder.deriv]
  field_simp

end TwoCalculusStepsForVapourSaturation
